import Mathlib

/-!
# Circular log on a NOR flash: a derivative of the occupancy law and an identity for error weights

A circular flash log holds Lv equally long records. Each host write replaces one at random; valid records are copied from tail to head. Kv is the distance in bytes the head advances before a record is reclaimed, and Y the flash bytes consumed per host write. In the stationary state, for many records and with the writes per passage replaced by their mean, the record length including its header is s = Y(1 − exp(−x)), where x = Kv/(Lv·Y).

Erase counts from two calibration runs determine s and Kv. With θ = x/(exp(x) − 1), ta and tb are θ in runs 1 and 2, and tc is θ at another load. To first order, the relative error of Y predicted there is w₁δ₁ + w₂δ₂, where δ₁, δ₂ are the counts' relative errors, w₁ = (1−ta)(tb−tc)/[(1−tc)(tb−ta)] and w₂ = (1−tb)(tc−ta)/[(1−tc)(tb−ta)].
-/

open Real

namespace CircularLogOnANorFlash

/-- For positive Y, Kv and Lv, the derivative of the record length Y(1 − exp(−Kv/(Lv·Y))) with respect to the reclaim distance Kv, at fixed Y and Lv, is exp(−Kv/(Lv·Y))/Lv. -/
theorem deriv_record_length_wrt_reclaim_distance (Y Kv Lv : ℝ) (hY : 0 < Y) (hKv : 0 < Kv) (hLv : 0 < Lv) :
    deriv (fun Kv ↦ Y * (1 - exp ((-Kv) / (Lv * Y)))) Kv = exp ((-Kv) / (Lv * Y)) / Lv := by
  have hder : HasDerivAt (fun Kv ↦ Y * (1 - exp ((-Kv) / (Lv * Y)))) _ Kv :=
    (((hasDerivAt_id' _).fun_neg.div_const (Lv * Y)).exp.const_sub 1).const_mul Y
  rw [hder.deriv]
  field_simp

/-- For positive ta, tb and tc, the numerators of the error weights w₁ and w₂ add up to their common denominator (1 − tc)(tb − ta). -/
theorem error_weight_numerators_sum_to_denominator (ta tb tc : ℝ) (hta : 0 < ta) (htb : 0 < tb) (htc : 0 < tc) :
    (1 - ta) * (tb - tc) + (1 - tb) * (tc - ta) = (1 - tc) * (tb - ta) := by
  ring

end CircularLogOnANorFlash
